import Mathlib

/-!
# Escape of boron-10 capture products from a layer: two derivatives of the escape probability

Neutron capture by boron-10 produces a helium ion and a lithium ion. Ions of one species are emitted isotropically, uniformly in depth, in a laterally wide plane layer of thickness t. Each moves in a straight line and stops after the range R unless it leaves first. The probability per emitted ion of leaving through one chosen face is P(R, t) = (1 − t/(2R))/2 for t ≤ R (thin layer) and R/(4t) for t ≥ R (thick layer). With a path length L in place of R, P(L, t) is the probability that an ion starts towards that face and has a path of at most L to it. Its derivative with respect to L is the density of path lengths per emitted ion. The theorems take these expressions as given and compute their derivatives.
-/

open Real

namespace EscapeOfBoronCaptureProductsFrom

/-- For a range R > 0, the derivative of the thick-layer escape probability R/(4t) with respect to the thickness t equals −1/(4R) at t = R. -/
theorem thick_layer_escape_slope_at_thickness_eq_range (R : ℝ) (hR : 0 < R) :
    deriv (fun t ↦ R / (4 * t)) R = (-1) / (4 * R) := by
  have hder : HasDerivAt (fun t ↦ R / (4 * t)) _ R :=
    (hasDerivAt_const _ R).fun_div ((hasDerivAt_id' _).const_mul 4) (by positivity)
  rw [hder.deriv]
  field_simp
  ring

/-- For t > 0 and L > 0, the derivative of (1 − t/(2L))/2 with respect to the path length L is t/(4L²). For L > t, this is the density of path lengths to the face. -/
theorem path_length_density_from_thin_layer_expression (t L : ℝ) (ht : 0 < t) (hL : 0 < L) :
    deriv (fun L ↦ (1 - t / (2 * L)) / 2) L = t / (4 * L ^ 2) := by
  have hder : HasDerivAt (fun L ↦ (1 - t / (2 * L)) / 2) _ L :=
    (((hasDerivAt_const _ t).fun_div ((hasDerivAt_id' _).const_mul 2) (by positivity)).const_sub 1).div_const 2
  rw [hder.deriv]
  ring

end EscapeOfBoronCaptureProductsFrom
